import Mathlib

/-!
# Surface coverage, window edges and growth loss in atomic layer deposition

In atomic layer deposition at constant temperature, independent equivalent sites start empty, fill with rate constant k = A·exp(−E_r/RT) during the precursor dose and empty with rate constant q = ν·exp(−E_d/RT) during the purge. What remains becomes film. Here t is time within a step, Ts the absolute temperature T, and Ea the activation energy (E_r or E_d) divided by the gas constant R. The dose lasts t_d, the purge t_p.

In the purge law p is the initial coverage; in the temperature derivative it is A·t_d or ν·t_p. In the total-loss identity alone, p and q are dimensionless: filling rate constant times t_d and desorption rate constant times t_p.

The temperature window keeps reaction and desorption losses each below ε. Its edges are Ea/log(big·t), for big·t > 1: lower with E_r, t = t_d, big = A/ln(1/ε); upper with E_d, t = t_p, big = ν/(−ln(1−ε)).
-/

open Real

namespace SurfaceCoverageWindowEdgesAndGrowth

/-- The coverage θ = 1 − exp(−k·t) satisfies the rate law of the dose without desorption, dθ/dt = k·(1 − θ). -/
theorem dose_coverage_satisfies_filling_rate_law (k t : ℝ) (hk : 0 < k) (ht : 0 < t) :
    deriv (fun t ↦ 1 - exp ((-k) * t)) t = k * (1 - (1 - exp ((-k) * t))) := by
  have hder : HasDerivAt (fun t ↦ 1 - exp ((-k) * t)) _ t :=
    ((hasDerivAt_id' _).const_mul (-k)).exp.const_sub 1
  rw [hder.deriv]
  ring

/-- The coverage θ = p·exp(−q·t) satisfies the first-order desorption law of the purge, dθ/dt = −q·θ. -/
theorem purge_coverage_satisfies_desorption_rate_law (q t p : ℝ) (hq : 0 < q) (ht : 0 < t) (hp : 0 < p) :
    deriv (fun t ↦ p * exp ((-q) * t)) t = (-q) * p * exp ((-q) * t) := by
  have hder : HasDerivAt (fun t ↦ p * exp ((-q) * t)) _ t :=
    ((hasDerivAt_id' _).const_mul (-q)).exp.const_mul p
  rw [hder.deriv]
  ring

/-- The product p·exp(−Ea/Ts) of an Arrhenius rate constant and a step duration has a temperature derivative equal to Ea/Ts² times the product itself. -/
theorem temperature_derivative_of_arrhenius_rate_times_duration (p Ea Ts : ℝ) (hp : 0 < p) (hEa : 0 < Ea) (hTs : 0 < Ts) :
    deriv (fun Ts ↦ p * exp ((-Ea) / Ts)) Ts = Ea / Ts ^ 2 * p * exp ((-Ea) / Ts) := by
  have hder : HasDerivAt (fun Ts ↦ p * exp ((-Ea) / Ts)) _ Ts :=
    ((hasDerivAt_const _ (-Ea)).fun_div (hasDerivAt_id' _) (by positivity)).exp.const_mul p
  rw [hder.deriv]
  ring

/-- For a window edge T_edge = Ea/log(big·t), the logarithmic derivative with respect to the step duration, (t/T_edge)·dT_edge/dt, equals −T_edge/Ea. -/
theorem logarithmic_derivative_of_window_edge_in_step_duration (t Ea big : ℝ) (ht : 0 < t) (hEa : 0 < Ea) (hbig : 0 < big)
    (hne : Ea / log (big * t) ≠ 0) (hne1 : log (big * t) ≠ 0) :
    t * deriv (fun t ↦ Ea / log (big * t)) t / (Ea / log (big * t)) = (-(Ea / log (big * t))) / Ea := by
  have hder : HasDerivAt (fun t ↦ Ea / log (big * t)) _ t :=
    (hasDerivAt_const _ Ea).fun_div (((hasDerivAt_id' _).const_mul big).log (by positivity)) hne1
  rw [hder.deriv]
  field_simp
  ring

/-- One minus the cycle yield (1 − exp(−p))·exp(−q) equals the sum of the reaction loss exp(−p) and the desorption loss 1 − exp(−q), minus their product. -/
theorem total_loss_eq_sum_of_losses_sub_product (q p : ℝ) (hq : 0 < q) (hp : 0 < p) :
    1 - (1 - exp (-p)) * exp (-q) = exp (-p) + (1 - exp (-q)) - exp (-p) * (1 - exp (-q)) := by
  ring

/-- The coverage θ = k/(k + q)·(1 − exp(−(k + q)·t)) satisfies dθ/dt = k·(1 − θ) − q·θ, the rate law when occupied sites also empty during the dose. -/
theorem dose_coverage_with_desorption_satisfies_rate_law (k q t : ℝ) (hk : 0 < k) (hq : 0 < q) (ht : 0 < t) :
    deriv (fun t ↦ k / (k + q) * (1 - exp ((-(k + q)) * t))) t = k * (1 - k / (k + q) * (1 - exp ((-(k + q)) * t))) - q * k / (k + q) * (1 - exp ((-(k + q)) * t)) := by
  have hder : HasDerivAt (fun t ↦ k / (k + q) * (1 - exp ((-(k + q)) * t))) _ t :=
    (((hasDerivAt_id' _).const_mul (-(k + q))).exp.const_sub 1).const_mul (k / (k + q))
  rw [hder.deriv]
  field_simp
  ring

end SurfaceCoverageWindowEdgesAndGrowth
